import Mathlib

/-!
# The Hückel omega technique: screening, iteration and the two-centre bond

In the Hückel omega technique, centre r has Coulomb integral α+hᵣβ (β<0), where hᵣ = hᵣ⁰+om·(1−qᵣ), with bare parameter hᵣ⁰, feedback strength om and π population qᵣ. For closed shells with an open gap, self-consistency minimises Φ = W−Σ(hᵣ−hᵣ⁰)+|h−h⁰|²/(2·om). Here W = 2Σxᵢ over occupied levels α+xᵢβ, and qᵣ = ∂W/∂hᵣ. Iteration with mixing fraction ts is steepest descent on Φ with step parameter ts·om.

Along an eigenvector (mode) of the unscreened response ∂qᵣ/∂hₛ with eigenvalue la, ee is the displacement of h from self-consistency and dd the change of h⁰. Par = (la+1/om)·ee²/2 is the mode's quadratic contribution to Φ at dd=0, and gr = ∂Par/∂ee.

For two electrons in a bond X–Y, kβ is the resonance integral, hx and hy are the centres' hᵣ, and Dp is the population difference q_X−q_Y at iteration p. We take k, om, la, ts and Dp positive.
-/

open Real

namespace TheHCkelOmegaTechniqueScreening

/-- The quadratic part of Φ in one mode, la·ee²/2 + (ee − dd)²/(2·om), equals (1 + om·la)/(2·om) times the square of ee − dd/(1 + om·la), plus dd²/2 times the screened response la/(1 + om·la). -/
theorem mode_completed_square_gives_screened_response (om la ee dd : ℝ) (hom : 0 < om) (hla : 0 < la) :
    la * ee ^ 2 / 2 + (ee - dd) ^ 2 / (2 * om) = (1 + om * la) / (2 * om) * (ee - dd / (1 + om * la)) ^ 2 + la * dd ^ 2 / (2 * (1 + om * la)) := by
  field_simp
  ring

/-- A step ee → ee − ts·om·gr with mixing fraction ts changes the parabola Par of one mode by −ts·om·gr²·[1 − ts·(1 + om·la)/2]. -/
theorem mode_parabola_change_under_mixed_step (om la ts ee Par gr : ℝ) (hom : 0 < om) (hla : 0 < la) (hts : 0 < ts)
    (ePar : Par = (la + 1 / om) * ee ^ 2 / 2)
    (egr : gr = deriv (fun ee ↦ (la + 1 / om) * ee ^ 2 / 2) ee) :
    (la + 1 / om) * (ee - ts * om * gr) ^ 2 / 2 - Par = (-ts) * om * gr ^ 2 * (1 - ts * (1 + om * la) / 2) := by
  subst egr ePar
  have hder : HasDerivAt (fun ee ↦ (la + 1 / om) * ee ^ 2 / 2) _ ee :=
    (((hasDerivAt_id' _).fun_pow 2).const_mul (la + 1 / om)).div_const 2
  rw [hder.deriv]
  field_simp
  ring

/-- A step of plain iteration (mixing fraction 1), ee → ee − om·gr, multiplies the parabola Par of one mode by om²·la². -/
theorem plain_step_scales_mode_parabola (om la ee Par gr : ℝ) (hom : 0 < om) (hla : 0 < la)
    (ePar : Par = (la + 1 / om) * ee ^ 2 / 2)
    (egr : gr = deriv (fun ee ↦ (la + 1 / om) * ee ^ 2 / 2) ee) :
    (la + 1 / om) * (ee - om * gr) ^ 2 / 2 = om ^ 2 * la ^ 2 * Par := by
  subst egr ePar
  have hder : HasDerivAt (fun ee ↦ (la + 1 / om) * ee ^ 2 / 2) _ ee :=
    (((hasDerivAt_id' _).fun_pow 2).const_mul (la + 1 / om)).div_const 2
  rw [hder.deriv]
  field_simp
  ring

/-- For the two-centre bond, with W = hx + hy + √((hx − hy)² + 4k²), the population difference ∂W/∂hx − ∂W/∂hy equals 2(hx − hy)/√((hx − hy)² + 4k²). -/
theorem two_centre_population_difference (k hx hy : ℝ) (hk : 0 < k) (hne : √((hx - hy) ^ 2 + 4 * k ^ 2) ≠ 0) :
    deriv (fun hx ↦ hx + hy + √((hx - hy) ^ 2 + 4 * k ^ 2)) hx - deriv (fun hy ↦ hx + hy + √((hx - hy) ^ 2 + 4 * k ^ 2)) hy = 2 * (hx - hy) / √((hx - hy) ^ 2 + 4 * k ^ 2) := by
  have hder1 : HasDerivAt (fun hx ↦ hx + hy + √((hx - hy) ^ 2 + 4 * k ^ 2)) _ hx :=
    ((hasDerivAt_id' _).add_const hy).fun_add (((((hasDerivAt_id' _).sub_const hy).fun_pow 2).add_const (4 * k ^ 2)).sqrt (by positivity))
  have hder2 : HasDerivAt (fun hy ↦ hx + hy + √((hx - hy) ^ 2 + 4 * k ^ 2)) _ hy :=
    ((hasDerivAt_id' _).const_add hx).fun_add (((((hasDerivAt_id' _).const_sub hx).fun_pow 2).add_const (4 * k ^ 2)).sqrt (by positivity))
  rw [hder1.deriv, hder2.deriv]
  ring

/-- For a bond with equal bare parameters, take 2·om·Dp/√(om²·Dp² + 4k²) as the magnitude of the population difference after one plain step. Its inverse square equals k²/(om²·Dp²) + 1/4. -/
theorem two_centre_inverse_square_recurrence (k om Dp : ℝ) (hk : 0 < k) (hom : 0 < om) (hDp : 0 < Dp) :
    1 / (2 * om * Dp / √(om ^ 2 * Dp ^ 2 + 4 * k ^ 2)) ^ 2 = k ^ 2 / (om ^ 2 * Dp ^ 2) + 1 / 4 := by
  field_simp
  rw [Real.sq_sqrt (by positivity)]
  ring

end TheHCkelOmegaTechniqueScreening
